import Mathlib

/-!
# Thermopower of a hole point contact: slope and error propagation

A point contact in a Ge hole gas joins a hot and a cold reservoir. Transport is coherent and linear, and each subband transmits fully above its edge and not at all below.

In thermopower_slope, n is the number of fully open subbands and x the next edge's hole energy minus the chemical potential, divided by k_BT.

Let b = k_BΔT/e, with ΔT the temperature difference. In least_squares_weights_sq_sum, p and q are the coefficients of b in two thermovoltages, fitted with equal errors.

In the other theorems, p and q are the thermovoltages at tail points A and B, r and s the gate voltages there, g = b and m = k_BT/e. The tail law is thermovoltage = g(x + 1), with x linear in gate voltage. It gives the lever arm m(q − p)/(g(s − r)) and the first subband's edge voltage r − (p − g)(s − r)/(q − p).
-/

open Real

namespace ThermopowerOfAHolePointContact

/-- For positive x and n, the derivative with respect to x of the thermopower in units of k_B/e is −eˣ/(1 + eˣ)² times n·x − ln(1 + e⁻ˣ), divided by the square of n + 1/(1 + eˣ). -/
theorem thermopower_slope (x n : ℝ) (hx : 0 < x) (hn : 0 < n) :
    deriv (fun x ↦ (x / (1 + exp x) + log (1 + exp (-x))) / (n + 1 / (1 + exp x))) x = (-exp x) / (1 + exp x) ^ 2 * (n * x - log (1 + exp (-x))) / (n + 1 / (1 + exp x)) ^ 2 := by
  have hder : HasDerivAt (fun x ↦ (x / (1 + exp x) + log (1 + exp (-x))) / (n + 1 / (1 + exp x))) _ x :=
    (((hasDerivAt_id' _).fun_div ((hasDerivAt_id' _).exp.const_add 1) (by positivity)).fun_add (((hasDerivAt_id' _).fun_neg.exp.const_add 1).log (by positivity))).fun_div (((hasDerivAt_const _ 1).fun_div ((hasDerivAt_id' _).exp.const_add 1) (by positivity)).const_add n) (by positivity)
  rw [hder.deriv]
  simp only [Real.exp_add, Real.exp_sub, Real.exp_neg]
  field_simp
  ring

/-- The weights of the two thermovoltages in the least-squares value of b, p/(p² + q²) and q/(p² + q²), have squares that add up to 1/(p² + q²). -/
theorem least_squares_weights_sq_sum (p q : ℝ) (hp : 0 < p) (hq : 0 < q) :
    (p / (p ^ 2 + q ^ 2)) ^ 2 + (q / (p ^ 2 + q ^ 2)) ^ 2 = 1 / (p ^ 2 + q ^ 2) := by
  field_simp

/-- The squared derivatives of the lever arm with respect to the two tail thermovoltages, added and divided by the lever arm squared, give 2/(q − p)². -/
theorem lever_arm_rel_variance_thermovoltage (p q r s g m : ℝ) (hp : 0 < p) (hq : 0 < q) (hr : 0 < r) (hs : 0 < s) (hg : 0 < g)
    (hm : 0 < m) (hne : (m * (q - p) / (g * (s - r))) ^ 2 ≠ 0) (hne1 : g * (s - r) ≠ 0)
    (hne2 : (q - p) ^ 2 ≠ 0) :
    ((deriv (fun p ↦ m * (q - p) / (g * (s - r))) p) ^ 2 + (deriv (fun q ↦ m * (q - p) / (g * (s - r))) q) ^ 2) / (m * (q - p) / (g * (s - r))) ^ 2 = 2 / (q - p) ^ 2 := by
  have hder1 : HasDerivAt (fun p ↦ m * (q - p) / (g * (s - r))) _ p :=
    (((hasDerivAt_id' _).const_sub q).const_mul m).div_const (g * (s - r))
  have hder2 : HasDerivAt (fun q ↦ m * (q - p) / (g * (s - r))) _ q :=
    (((hasDerivAt_id' _).sub_const p).const_mul m).div_const (g * (s - r))
  rw [hder1.deriv, hder2.deriv]
  grind

/-- The squared derivatives of the lever arm with respect to the two gate voltages, added and divided by the lever arm squared, give 2/(s − r)². -/
theorem lever_arm_rel_variance_gate_voltage (p q r s g m : ℝ) (hp : 0 < p) (hq : 0 < q) (hr : 0 < r) (hs : 0 < s) (hg : 0 < g)
    (hm : 0 < m) (hne : (m * (q - p) / (g * (s - r))) ^ 2 ≠ 0) (hne1 : g * (s - r) ≠ 0)
    (hne2 : (s - r) ^ 2 ≠ 0) :
    ((deriv (fun r ↦ m * (q - p) / (g * (s - r))) r) ^ 2 + (deriv (fun s ↦ m * (q - p) / (g * (s - r))) s) ^ 2) / (m * (q - p) / (g * (s - r))) ^ 2 = 2 / (s - r) ^ 2 := by
  have hder1 : HasDerivAt (fun r ↦ m * (q - p) / (g * (s - r))) _ r :=
    (hasDerivAt_const _ (m * (q - p))).fun_div (((hasDerivAt_id' _).const_sub s).const_mul g) hne1
  have hder2 : HasDerivAt (fun s ↦ m * (q - p) / (g * (s - r))) _ s :=
    (hasDerivAt_const _ (m * (q - p))).fun_div (((hasDerivAt_id' _).sub_const r).const_mul g) hne1
  rw [hder1.deriv, hder2.deriv]
  grind

/-- The squared derivatives of the extrapolated edge voltage with respect to the two tail thermovoltages add up to ((1 + k)² + k²)·((s − r)/(q − p))², where k = (p − g)/(q − p). -/
theorem edge_voltage_sensitivity_thermovoltage (p q r s g : ℝ) (hp : 0 < p) (hq : 0 < q) (hr : 0 < r) (hs : 0 < s) (hg : 0 < g)
    (hne : q - p ≠ 0) :
    (deriv (fun p ↦ r - (p - g) * (s - r) / (q - p)) p) ^ 2 + (deriv (fun q ↦ r - (p - g) * (s - r) / (q - p)) q) ^ 2 = ((1 + (p - g) / (q - p)) ^ 2 + ((p - g) / (q - p)) ^ 2) * ((s - r) / (q - p)) ^ 2 := by
  have hder1 : HasDerivAt (fun p ↦ r - (p - g) * (s - r) / (q - p)) _ p :=
    ((((hasDerivAt_id' _).sub_const g).mul_const (s - r)).fun_div ((hasDerivAt_id' _).const_sub q) hne).const_sub r
  have hder2 : HasDerivAt (fun q ↦ r - (p - g) * (s - r) / (q - p)) _ q :=
    ((hasDerivAt_const _ ((p - g) * (s - r))).fun_div ((hasDerivAt_id' _).sub_const p) hne).const_sub r
  rw [hder1.deriv, hder2.deriv]
  field_simp
  ring

/-- The squared derivatives of the extrapolated edge voltage with respect to the two gate voltages add up to (1 + k)² + k², where k = (p − g)/(q − p). -/
theorem edge_voltage_sensitivity_gate_voltage (p q r s g : ℝ) (hp : 0 < p) (hq : 0 < q) (hr : 0 < r) (hs : 0 < s) (hg : 0 < g)
    (hne : q - p ≠ 0) :
    (deriv (fun r ↦ r - (p - g) * (s - r) / (q - p)) r) ^ 2 + (deriv (fun s ↦ r - (p - g) * (s - r) / (q - p)) s) ^ 2 = (1 + (p - g) / (q - p)) ^ 2 + ((p - g) / (q - p)) ^ 2 := by
  have hder1 : HasDerivAt (fun r ↦ r - (p - g) * (s - r) / (q - p)) _ r :=
    (hasDerivAt_id' _).fun_sub ((((hasDerivAt_id' _).const_sub s).const_mul (p - g)).div_const (q - p))
  have hder2 : HasDerivAt (fun s ↦ r - (p - g) * (s - r) / (q - p)) _ s :=
    ((((hasDerivAt_id' _).sub_const r).const_mul (p - g)).div_const (q - p)).const_sub r
  rw [hder1.deriv, hder2.deriv]
  ring

end ThermopowerOfAHolePointContact
